import Mathlib

/-!
# Periodic Green's function of a phonon mode in the polaron problem

An electron in a crystal couples linearly to longitudinal optical phonons, all of frequency ω. In the path integral for the partition function at temperature T, each phonon mode is a harmonic oscillator driven by a force that depends on the electron path. Its response is described by a Green's function Δ, which is periodic in imaginary time and satisfies −Δ″ + Δ = δ, where δ is the periodically repeated delta function. For 0 ≤ t ≤ b it is Δ(t) = cosh(b/2 − t)/(2 sinh(b/2)). Here t is the difference between two imaginary times in units of 1/ω, and b = ħω/(k_B T) > 0 is the period in the same units.
-/

open Real

namespace PeriodicGreenSFunctionOfA

/-- The expression that gives the Green's function for 0 ≤ t ≤ b has derivative −1/2 with respect to t at t = 0. -/
theorem phonon_green_function_slope_at_zero (b : ℝ) (hb : 0 < b) :
    deriv (fun t ↦ cosh (b / 2 - t) / (2 * sinh (b / 2))) 0 = (-1) / 2 := by
  have hder : HasDerivAt (fun t ↦ cosh (b / 2 - t) / (2 * sinh (b / 2))) _ 0 :=
    ((hasDerivAt_id' _).const_sub (b / 2)).cosh.div_const (2 * sinh (b / 2))
  rw [hder.deriv]
  field_simp
  ring

/-- The Green's function has the same value at t = b as at t = 0. -/
theorem phonon_green_function_equal_at_period_ends (b : ℝ) (hb : 0 < b) :
    cosh (b / 2 - b) / (2 * sinh (b / 2)) = cosh (b / 2 - 0) / (2 * sinh (b / 2)) := by
  simp only [Real.sinh_eq, Real.cosh_eq, Real.tanh_eq_sinh_div_cosh]
  field_simp
  ring

end PeriodicGreenSFunctionOfA
